import Mathlib

/-!
# Fourth and sixth moments of the pair correlation in the two-dimensional one-component plasma

Classical charges Q with pair energy −Q²ln(r/L) move in a plane on a uniform neutralising background, at density n and coupling G = Q²/(k_BT). The pair correlation h has moments I₂ⱼ = n(πGn/2)ʲ∫r²ʲh d²r. One route to I₆, a Mayer expansion, uses the conformal map ζ/(1−gam·ζ) with real parameter gam. Another, force balance with rapidly decaying correlations, gives the recursion I₂ⱼ₊₂ = (j+1)[(j+1+G/2)I₂ⱼ + (G/2)Tⱼ]. In units where πGn/2 = 1, Tⱼ = (n²/2)∬h₃Nⱼ d²a d²b. Here h₃ is the truncated triplet correlation at complex positions 0, a, b, and Nⱼ = [aʲ⁺¹·acʲ − (a−b)ʲ⁺¹(ac−bc)ʲ]/b, with ac, bc the conjugates of a, b. The recursion and the values I₂ = −1, T₁ = 2, T₂ = −(5/2)I₄−I₂ are taken as given. Below, a, ac, b, bc are independent positive reals; in the map's derivative, a is ζ on the real axis.
-/

open Real

namespace FourthAndSixthMomentsOfThe

/-- For positive a and gam with 1 − gam·a ≠ 0, the map a/(1 − gam·a) has derivative 1/(1 − gam·a)² with respect to the real coordinate a. -/
theorem conformal_map_deriv_on_real_axis (a gam : ℝ) (ha : 0 < a) (hgam : 0 < gam) (hne : 1 - gam * a ≠ 0)
    (hne1 : (1 - gam * a) ^ 2 ≠ 0) :
    deriv (fun a ↦ a / (1 - gam * a)) a = 1 / (1 - gam * a) ^ 2 := by
  have hder : HasDerivAt (fun a ↦ a / (1 - gam * a)) _ a :=
    (hasDerivAt_id' _).fun_div (((hasDerivAt_id' _).const_mul gam).const_sub 1) hne
  rw [hder.deriv]
  ring

/-- The expression −(9/4)(G − 4)² + (3/2)G for the sixth moment I₆ factorises as (3/4)(G − 6)(8 − 3G). -/
theorem sixth_moment_expression_factorises (G : ℝ) (hG : 0 < G) :
    (-9) / 4 * (G - 4) ^ 2 + 3 / 2 * G = 3 / 4 * (G - 6) * (8 - 3 * G) := by
  ring

/-- With I₂ = −1 and T₁ = 2, the recursion's expression for the fourth moment, 2[(2 + G/2)I₂ + (G/2)T₁], equals G − 4. -/
theorem recursion_gives_fourth_moment (G : ℝ) (hG : 0 < G) :
    2 * ((-(2 + G / 2)) + G / 2 * 2) = G - 4 := by
  ring

/-- With I₄ = G − 4 and T₂ = −(5/2)(G − 4) + 1, the recursion's expression for the sixth moment, 3[(3 + G/2)I₄ + (G/2)T₂], equals (3/4)(G − 6)(8 − 3G). -/
theorem recursion_gives_sixth_moment (G : ℝ) (hG : 0 < G) :
    3 * ((3 + G / 2) * (G - 4) + G / 2 * ((-5) / 2 * (G - 4) + 1)) = 3 / 4 * (G - 6) * (8 - 3 * G) := by
  ring

end FourthAndSixthMomentsOfThe
